import Mathlib

/-!
# Precharge energy of a segmented SRAM bitline

An SRAM column of NN rows has segments of nn cells (nn real). Local bitlines have capacitance kl per cell; the global bitline has wire capacitance kw per row and junction load kj per segment. An access discharges one local bitline by vl and the global one by vg. These five parameters are positive and independent of nn; capacitances are voltage-independent.

Precharging both lines to the supply voltage VD costs Esym = VD·(vl·nn·kl + vg·(NN·kw + NN·kj/nn)). The energy unit is E0sym = VD·vl·kl. The groups asy = kj·vg/(kl·vl) and bsy = kw·vg/(kl·vl), also written aa and bb, are the charges of one junction and one row of global wire, relative to one local cell's. Eopt = VD·(vg·NN·kw + 2√(NN·kj·kl·vg·vl)) is the least energy, provided the optimal length √(asy·NN) lies between 1 and NN. Finally, na and nb are two segment lengths.
-/

open Real

namespace PrechargeEnergyOfASegmentedSram

/-- In units of E0sym, the supply energy is nn + asy·NN/nn + bsy·NN, the sum of the local line, junction and global wire terms. -/
theorem reduced_energy_in_two_groups (nn NN VD vl vg kl kw kj E0sym Esym asy bsy : ℝ) (hnn : 0 < nn) (hNN : 0 < NN)
    (hVD : 0 < VD) (hvl : 0 < vl) (hvg : 0 < vg) (hkl : 0 < kl) (hkw : 0 < kw) (hkj : 0 < kj)
    (eE0sym : E0sym = VD * vl * kl)
    (eEsym : Esym = VD * (vl * nn * kl + vg * (NN * kw + NN * kj / nn)))
    (easy : asy = kj * vg / (kl * vl)) (ebsy : bsy = kw * vg / (kl * vl)) :
    Esym / E0sym = nn + asy * NN / nn + bsy * NN := by
  subst ebsy easy eEsym eE0sym
  field_simp
  ring

/-- The partial derivatives of Eopt with respect to kw, kj and kl, each multiplied by its variable, add up to Eopt. That is, the three local capacitance exponents sum to 1. -/
theorem capacitance_exponents_sum_to_one (NN VD vl vg kl kw kj Eopt : ℝ) (hNN : 0 < NN) (hVD : 0 < VD) (hvl : 0 < vl)
    (hvg : 0 < vg) (hkl : 0 < kl) (hkw : 0 < kw) (hkj : 0 < kj)
    (eEopt : Eopt = VD * (vg * NN * kw + 2 * √(NN * kj * kl * vg * vl))) :
    kw * deriv (fun kw ↦ VD * (vg * NN * kw + 2 * √(NN * kj * kl * vg * vl))) kw + kj * deriv (fun kj ↦ VD * (vg * NN * kw + 2 * √(NN * kj * kl * vg * vl))) kj + kl * deriv (fun kl ↦ VD * (vg * NN * kw + 2 * √(NN * kj * kl * vg * vl))) kl = Eopt := by
  subst eEopt
  have hder1 : HasDerivAt (fun kw ↦ VD * (vg * NN * kw + 2 * √(NN * kj * kl * vg * vl))) _ kw :=
    (((hasDerivAt_id' _).const_mul (vg * NN)).add_const (2 * √(NN * kj * kl * vg * vl))).const_mul VD
  have hder2 : HasDerivAt (fun kj ↦ VD * (vg * NN * kw + 2 * √(NN * kj * kl * vg * vl))) _ kj :=
    ((((((((hasDerivAt_id' _).const_mul NN).mul_const kl).mul_const vg).mul_const vl).sqrt (by positivity)).const_mul 2).const_add (vg * NN * kw)).const_mul VD
  have hder3 : HasDerivAt (fun kl ↦ VD * (vg * NN * kw + 2 * √(NN * kj * kl * vg * vl))) _ kl :=
    (((((((hasDerivAt_id' _).const_mul (NN * kj)).mul_const vg).mul_const vl).sqrt (by positivity)).const_mul 2).const_add (vg * NN * kw)).const_mul VD
  rw [hder1.deriv, hder2.deriv, hder3.deriv]
  grind

/-- The partial derivatives of Eopt with respect to VD, vg and vl, each multiplied by its variable, add up to 2·Eopt. That is, the three local voltage exponents sum to 2. -/
theorem voltage_exponents_sum_to_two (NN VD vl vg kl kw kj Eopt : ℝ) (hNN : 0 < NN) (hVD : 0 < VD) (hvl : 0 < vl)
    (hvg : 0 < vg) (hkl : 0 < kl) (hkw : 0 < kw) (hkj : 0 < kj)
    (eEopt : Eopt = VD * (vg * NN * kw + 2 * √(NN * kj * kl * vg * vl))) :
    VD * deriv (fun VD ↦ VD * (vg * NN * kw + 2 * √(NN * kj * kl * vg * vl))) VD + vg * deriv (fun vg ↦ VD * (vg * NN * kw + 2 * √(NN * kj * kl * vg * vl))) vg + vl * deriv (fun vl ↦ VD * (vg * NN * kw + 2 * √(NN * kj * kl * vg * vl))) vl = 2 * Eopt := by
  subst eEopt
  have hder1 : HasDerivAt (fun VD ↦ VD * (vg * NN * kw + 2 * √(NN * kj * kl * vg * vl))) _ VD :=
    (hasDerivAt_id' _).mul_const (vg * NN * kw + 2 * √(NN * kj * kl * vg * vl))
  have hder2 : HasDerivAt (fun vg ↦ VD * (vg * NN * kw + 2 * √(NN * kj * kl * vg * vl))) _ vg :=
    ((((hasDerivAt_id' _).mul_const NN).mul_const kw).fun_add (((((hasDerivAt_id' _).const_mul (NN * kj * kl)).mul_const vl).sqrt (by positivity)).const_mul 2)).const_mul VD
  have hder3 : HasDerivAt (fun vl ↦ VD * (vg * NN * kw + 2 * √(NN * kj * kl * vg * vl))) _ vl :=
    (((((hasDerivAt_id' _).const_mul (NN * kj * kl * vg)).sqrt (by positivity)).const_mul 2).const_add (vg * NN * kw)).const_mul VD
  rw [hder1.deriv, hder2.deriv, hder3.deriv]
  grind

/-- With one cell per segment, the supply energy equals its junction-free part VD·(vl·kl + vg·NN·kw) times 1 + asy·NN/(1 + bsy·NN). -/
theorem one_cell_segments_energy_relative_to_junction_free_part (NN VD vl vg kl kw kj asy bsy : ℝ) (hNN : 0 < NN) (hVD : 0 < VD) (hvl : 0 < vl)
    (hvg : 0 < vg) (hkl : 0 < kl) (hkw : 0 < kw) (hkj : 0 < kj)
    (easy : asy = kj * vg / (kl * vl)) (ebsy : bsy = kw * vg / (kl * vl)) :
    VD * (vl * 1 * kl + vg * (NN * kw + NN * kj / 1)) = VD * (vl * kl + vg * NN * kw) * (1 + asy * NN / (1 + bsy * NN)) := by
  subst ebsy easy
  field_simp
  ring

/-- With one cell per segment, the supply energy equals the energy VD·vl·kl of one local cell times 1 + (asy + bsy)·NN. -/
theorem one_cell_segments_energy_relative_to_local_cell (NN VD vl vg kl kw kj asy bsy : ℝ) (hNN : 0 < NN) (hVD : 0 < VD) (hvl : 0 < vl)
    (hvg : 0 < vg) (hkl : 0 < kl) (hkw : 0 < kw) (hkj : 0 < kj)
    (easy : asy = kj * vg / (kl * vl)) (ebsy : bsy = kw * vg / (kl * vl)) :
    VD * (vl * 1 * kl + vg * (NN * kw + NN * kj / 1)) = VD * vl * kl * (1 + (asy + bsy) * NN) := by
  subst ebsy easy
  field_simp
  ring

/-- With a single segment of NN cells, the supply energy equals the energy VD·vg·kj of one junction times 1 + (1 + bsy)·NN/asy. -/
theorem single_segment_energy_relative_to_junction (NN VD vl vg kl kw kj asy bsy : ℝ) (hNN : 0 < NN) (hVD : 0 < VD) (hvl : 0 < vl)
    (hvg : 0 < vg) (hkl : 0 < kl) (hkw : 0 < kw) (hkj : 0 < kj)
    (easy : asy = kj * vg / (kl * vl)) (ebsy : bsy = kw * vg / (kl * vl)) :
    VD * (vl * NN * kl + vg * (NN * kw + NN * kj / NN)) = VD * vg * kj * (1 + (1 + bsy) * NN / asy) := by
  subst ebsy easy
  field_simp
  ring

/-- With a single segment of NN cells, the supply energy equals the energy VD·vg·(kj + NN·kw) of the global bitline times 1 + NN/(asy + bsy·NN). -/
theorem single_segment_energy_relative_to_global_line (NN VD vl vg kl kw kj asy bsy : ℝ) (hNN : 0 < NN) (hVD : 0 < VD) (hvl : 0 < vl)
    (hvg : 0 < vg) (hkl : 0 < kl) (hkw : 0 < kw) (hkj : 0 < kj)
    (easy : asy = kj * vg / (kl * vl)) (ebsy : bsy = kw * vg / (kl * vl)) :
    VD * (vl * NN * kl + vg * (NN * kw + NN * kj / NN)) = VD * vg * (kj + NN * kw) * (1 + NN / (asy + bsy * NN)) := by
  subst ebsy easy
  field_simp
  ring

/-- In units of E0sym, the energy at segment length nb minus the energy at length na is (nb − na)·(1 − aa·NN/(na·nb)). -/
theorem reduced_energy_difference_of_two_lengths (NN aa bb na nb : ℝ) (hNN : 0 < NN) (haa : 0 < aa) (hbb : 0 < bb) (hna : 0 < na)
    (hnb : 0 < nb) :
    nb + aa * NN / nb + bb * NN - (na + aa * NN / na + bb * NN) = (nb - na) * (1 - aa * NN / (na * nb)) := by
  field_simp
  ring

end PrechargeEnergyOfASegmentedSram
